import Mathlib

/-!
# Elastic compatibility of ferroelectric domain walls at 90°, 71° and 109°

A flat wall separates two ferroelectric domains whose polarisations have equal magnitude and point along p₁ and p₂, two vectors of equal length. The spontaneous strains are small and axially symmetric about the polarisation. Elastic compatibility then requires that both domains stretch every vector v in the wall equally, which means (p₁·v)² − (p₂·v)² = 0. The theorems factor the left-hand side for three pairs of polarisation directions, named by the angle between them. The real numbers x, y and z are the components of v along the pseudocubic axes; z does not enter the 90° case. In each product the first factor is (p₁ − p₂)·v and the second is (p₁ + p₂)·v.
-/

open Real

namespace ElasticCompatibilityOfFerroelectricDomainWalls

/-- For p₁ = [100] and p₂ = [010], the difference (p₁·v)² − (p₂·v)² is the product of x − y and x + y. -/
theorem compatibility_difference_factors_90_degrees (x y : ℝ) :
    x ^ 2 - y ^ 2 = (x - y) * (x + y) := by
  ring

/-- For p₁ = [111] and p₂ = [11-1], the difference (p₁·v)² − (p₂·v)² is the product of 2z and 2x + 2y. -/
theorem compatibility_difference_factors_71_degrees (x y z : ℝ) :
    (x + y + z) ^ 2 - (x + y - z) ^ 2 = 2 * z * (2 * x + 2 * y) := by
  ring

/-- For p₁ = [111] and p₂ = [1-1-1], the difference (p₁·v)² − (p₂·v)² is the product of 2y + 2z and 2x. -/
theorem compatibility_difference_factors_109_degrees (x y z : ℝ) :
    (x + y + z) ^ 2 - (x - y - z) ^ 2 = (2 * y + 2 * z) * (2 * x) := by
  ring

end ElasticCompatibilityOfFerroelectricDomainWalls
